import Mathlib

/-!
# Rate equation for free holes in a compensated p-type semiconductor

In a homogeneous compensated p-type semiconductor at low temperature, neutral acceptors release holes thermally and by impact ionisation, and ionised acceptors capture them. All donors have given their electrons to acceptors, free electrons are absent, and capture assisted by a second hole is left out.

The density of free holes is p, nd is the donor density, and nn is the acceptor density minus the donor density. By neutrality, nd + p acceptors per volume are ionised and nn − p are neutral. The thermal release rate per neutral acceptor is aT; aI and bT are the coefficients of impact ionisation and capture.

In the second theorem the hole density is called x. At fixed coefficients its rate of change is z(y − x)(x + q), where z = aI + bT, y is the positive steady-state density and −q is the negative root of the rate.
-/

open Real

namespace RateEquationForFreeHolesIn

/-- The net rate of change of the hole density, thermal release plus impact ionisation minus capture, is a quadratic polynomial in p. Its constant term is aT·nn, its linear coefficient is aI·nn − bT·nd − aT, and its quadratic coefficient is −(aI + bT). -/
theorem net_hole_rate_eq_quadratic_in_density (aT aI bT nn nd p : ℝ) (haT : 0 < aT) (haI : 0 < aI) (hbT : 0 < bT) (hnn : 0 < nn)
    (hnd : 0 < nd) (hp : 0 < p) :
    (aT + aI * p) * (nn - p) - bT * p * (nd + p) = aT * nn + (aI * nn - bT * nd - aT) * p - (aI + bT) * p ^ 2 := by
  ring

/-- The derivative of ln((x + q)/(y − x)) with respect to the hole density x, multiplied by the rate of change z(y − x)(x + q) of that density, equals z(y + q). -/
theorem deriv_log_density_ratio_mul_hole_rate (x y z q : ℝ) (hx : 0 < x) (hy : 0 < y) (hz : 0 < z) (hq : 0 < q) (hne : y - x ≠ 0) :
    deriv (fun x ↦ log ((x + q) / (y - x))) x * z * (y - x) * (x + q) = z * (y + q) := by
  have hder : HasDerivAt (fun x ↦ log ((x + q) / (y - x))) _ x :=
    (((hasDerivAt_id' _).add_const q).fun_div ((hasDerivAt_id' _).const_sub y) hne).log (by positivity)
  rw [hder.deriv]
  field_simp
  ring

end RateEquationForFreeHolesIn
